import Mathlib

/-!
# Interface traps in a MOS transistor: emission densities and stationary point of the recombination rate

Traps at a MOS interface exchange electrons and holes with the bands. Assume a steady state, Boltzmann statistics, equal capture cross-sections and thermal velocities for both carriers, and emission rates that keep their equilibrium values under bias.

Here n0 is the intrinsic density, u = (E − Ei)/kT the trap level E relative to the intrinsic level Ei, and x = [(Fn + Fp)/2 − Ei]/kT the gate-controlled mean of the quasi-Fermi levels Fn, Fp. In equilibrium Fn = Fp, the surface electron and hole densities are ns = n0·exp(x) and ps = n0·exp(−x), and the trap occupancy is f = 1/(1 + exp(u − x)). Balancing capture against emission defines the emission densities n1 = ns(1 − f)/f and p1 = ps·f/(1 − f).

Under forward bias V, Fn − Fp = qV (q the elementary charge) and b = exp(qV/2kT). The Shockley-Read-Hall recombination rate is 1/(b·cosh x + cosh u) times an x-independent factor.
-/

open Real

namespace InterfaceTrapsInAMosTransistor

/-- In equilibrium, the electron density n0·exp(x) times the empty fraction 1 − f times 1/f = 1 + exp(u − x) equals n0·exp(u). This is the electron emission density n1, whatever the Fermi level x. -/
theorem electron_emission_density_eq_intrinsic_mul_exp_level (n0 u x : ℝ) (hn0 : 0 < n0) :
    n0 * exp x * (1 - 1 / (1 + exp (u - x))) * (1 + exp (u - x)) = n0 * exp u := by
  simp only [Real.exp_add, Real.exp_sub, Real.exp_neg]
  field_simp
  ring

/-- In equilibrium, with a nonzero empty fraction 1 − f, the hole density n0·exp(−x) times f/(1 − f) equals n0·exp(−u). This is the hole emission density p1, whatever the Fermi level x. -/
theorem hole_emission_density_eq_intrinsic_mul_exp_neg_level (n0 u x : ℝ) (hn0 : 0 < n0) (hne : 1 - 1 / (1 + exp (u - x)) ≠ 0) :
    n0 * exp (-x) * (1 / (1 + exp (u - x))) / (1 - 1 / (1 + exp (u - x))) = n0 * exp (-u) := by
  simp only [Real.exp_add, Real.exp_sub, Real.exp_neg]
  field_simp
  ring

/-- For every trap level u and every b > 0, the factor 1/(b·cosh x + cosh u) of the recombination rate has zero derivative with respect to x at x = 0, where the surface electron and hole densities are equal. -/
theorem recombination_rate_stationary_at_equal_surface_densities (u b : ℝ) (hb : 0 < b) :
    deriv (fun x ↦ 1 / (b * cosh x + cosh u)) 0 = 0 := by
  have hder : HasDerivAt (fun x ↦ 1 / (b * cosh x + cosh u)) _ 0 :=
    (hasDerivAt_const _ 1).fun_div (((hasDerivAt_id' _).cosh.const_mul b).add_const (cosh u)) (by positivity)
  rw [hder.deriv]
  norm_num

end InterfaceTrapsInAMosTransistor
